import Mathlib

/-!
# Critical coupling of a ring-resonator detector

A linear ring resonator with one travelling-wave mode and no backscattering is fed by one bus waveguide through a lossless coupler. The stored energy decays at positive rates gc (into the bus), gd (useful absorption) and gs (other loss); gi = gd+gs and gt = gc+gd+gs. D is the drive's angular-frequency detuning from resonance.

For rates and detuning small compared with the inverse round-trip time, the steady-state efficiency (usefully absorbed fraction of input power) is etaD = gc·gd/(D²+gt²/4), and the power transmission is TD = (D²+(gi−gc)²/4)/(D²+gt²/4). The resonant efficiency is eta0, the coupling ratio is x = gc/gi, and critical coupling means gc = gi.

For arbitrary coupling and uniform loss, with r the coupler's real through amplitude and Aa the round-trip amplitude attenuation factor, the resonant efficiency is (gd/gi)(1−r²)(1−Aa²)/(1−r·Aa)². These efficiency and transmission formulas are taken as given.
-/

open Real

namespace CriticalCouplingOfARingResonator

/-- At zero detuning the efficiency equals eta0 = 4·gc·gd/gt². -/
theorem efficiency_on_resonance (gc gd gs gt eta0 : ℝ) (hgc : 0 < gc) (hgd : 0 < gd) (hgs : 0 < gs)
    (hne : 0 ^ 2 + (gc + gd + gs) ^ 2 / 4 ≠ 0) (egt : gt = gc + gd + gs)
    (eeta0 : eta0 = 4 * gc * gd / gt ^ 2) :
    gc * gd / (0 ^ 2 + (gc + gd + gs) ^ 2 / 4) = eta0 := by
  subst eeta0 egt
  field_simp
  ring

/-- At zero detuning the transmission equals (gi − gc)²/(gi + gc)². -/
theorem transmission_on_resonance (gc gd gs gi : ℝ) (hgc : 0 < gc) (hgd : 0 < gd) (hgs : 0 < gs)
    (hne : 0 ^ 2 + (gc + gd + gs) ^ 2 / 4 ≠ 0) (egi : gi = gd + gs) :
    (0 ^ 2 + (gd + gs - gc) ^ 2 / 4) / (0 ^ 2 + (gc + gd + gs) ^ 2 / 4) = (gi - gc) ^ 2 / (gi + gc) ^ 2 := by
  subst egi
  field_simp
  ring

/-- At detuning gt/2 the efficiency is half its resonant value. -/
theorem efficiency_halved_at_detuning_half_total_rate (gc gd gs gt eta0 : ℝ) (hgc : 0 < gc) (hgd : 0 < gd) (hgs : 0 < gs)
    (egt : gt = gc + gd + gs) (eeta0 : eta0 = 4 * gc * gd / gt ^ 2) :
    gc * gd / ((gt / 2) ^ 2 + (gc + gd + gs) ^ 2 / 4) = eta0 / 2 := by
  subst eeta0 egt
  field_simp
  ring

/-- At fixed gd and gs, the derivative of the resonant efficiency with respect to gc is 4·gd·(gi − gc)/(gi + gc)³. -/
theorem deriv_resonant_efficiency_wrt_coupling_rate (gc gd gs gi : ℝ) (hgc : 0 < gc) (hgd : 0 < gd) (hgs : 0 < gs) (egi : gi = gd + gs) :
    deriv (fun gc ↦ 4 * gc * gd / (gc + gd + gs) ^ 2) gc = 4 * gd * (gi - gc) / (gi + gc) ^ 3 := by
  subst egi
  have hder : HasDerivAt (fun gc ↦ 4 * gc * gd / (gc + gd + gs) ^ 2) _ gc :=
    (((hasDerivAt_id' _).const_mul 4).mul_const gd).fun_div ((((hasDerivAt_id' _).add_const gd).add_const gs).fun_pow 2) (by positivity)
  rw [hder.deriv]
  field_simp
  ring

/-- At critical coupling, gc = gd + gs, the resonant efficiency equals gd/(gd + gs). -/
theorem resonant_efficiency_at_critical_coupling (gd gs : ℝ) (hgd : 0 < gd) (hgs : 0 < gs) :
    4 * (gd + gs) * gd / (gd + gs + gd + gs) ^ 2 = gd / (gd + gs) := by
  field_simp
  ring

/-- For gc = x·gi, the resonant efficiency divided by its critical-coupling value gd/gi is 4x/(1 + x)². -/
theorem relative_efficiency_in_terms_of_coupling_ratio (gd gs x gi : ℝ) (hgd : 0 < gd) (hgs : 0 < gs) (hx : 0 < x) (egi : gi = gd + gs) :
    4 * (x * (gd + gs)) * gd / (x * (gd + gs) + gd + gs) ^ 2 / (gd / gi) = 4 * x / (1 + x) ^ 2 := by
  subst egi
  field_simp
  ring

/-- The relative efficiency 4x/(1 + x)² is unchanged when the coupling ratio x is replaced by 1/x. -/
theorem relative_efficiency_invariant_under_inverse_coupling_ratio (x : ℝ) (hx : 0 < x) :
    4 * (1 / x) / (1 + 1 / x) ^ 2 = 4 * x / (1 + x) ^ 2 := by
  field_simp
  ring

/-- At fixed gc and gs, the derivative of the resonant efficiency with respect to the useful absorption rate gd vanishes at gd = gc + gs. -/
theorem resonant_efficiency_stationary_at_matched_absorption (gc gs : ℝ) (hgc : 0 < gc) (hgs : 0 < gs) :
    deriv (fun gd ↦ 4 * gc * gd / (gc + gd + gs) ^ 2) (gc + gs) = 0 := by
  have hder : HasDerivAt (fun gd ↦ 4 * gc * gd / (gc + gd + gs) ^ 2) _ (gc + gs) :=
    ((hasDerivAt_id' _).const_mul (4 * gc)).fun_div ((((hasDerivAt_id' _).const_add gc).add_const gs).fun_pow 2) (by positivity)
  rw [hder.deriv]
  ring

/-- At gd = gc + gs the resonant efficiency equals gc/(gc + gs). -/
theorem resonant_efficiency_at_matched_absorption (gc gs : ℝ) (hgc : 0 < gc) (hgs : 0 < gs) :
    4 * gc * (gc + gs) / (gc + (gc + gs) + gs) ^ 2 = gc / (gc + gs) := by
  field_simp
  ring

/-- At gd = gc + gs the resonant transmission equals gs²/(gc + gs)². -/
theorem resonant_transmission_at_matched_absorption (gc gs : ℝ) (hgc : 0 < gc) (hgs : 0 < gs) :
    (gc + gs + gs - gc) ^ 2 / (gc + (gc + gs) + gs) ^ 2 = gs ^ 2 / (gc + gs) ^ 2 := by
  field_simp
  ring

/-- At any detuning, the efficiency equals gd/gi times the dissipated fraction 1 − TD of the input power. -/
theorem efficiency_eq_useful_share_of_dissipated_fraction (gc gd gs D gi gt TD etaD : ℝ) (hgc : 0 < gc) (hgd : 0 < gd) (hgs : 0 < gs)
    (hne : D ^ 2 + gt ^ 2 / 4 ≠ 0) (egi : gi = gd + gs) (egt : gt = gc + gd + gs)
    (eTD : TD = (D ^ 2 + (gi - gc) ^ 2 / 4) / (D ^ 2 + gt ^ 2 / 4))
    (eetaD : etaD = gc * gd / (D ^ 2 + gt ^ 2 / 4)) :
    etaD = gd / gi * (1 - TD) := by
  subst eetaD eTD egt egi
  field_simp
  ring

/-- For r·Aa ≠ 1, the factor (1 − r²)(1 − Aa²)/(1 − r·Aa)² in the resonant efficiency of a ring with arbitrary coupling and loss equals 1 − (r − Aa)²/(1 − r·Aa)². -/
theorem round_trip_efficiency_factor_eq_one_sub_square (r Aa : ℝ) (hr : 0 < r) (hAa : 0 < Aa) (hne : (1 - r * Aa) ^ 2 ≠ 0) :
    (1 - r ^ 2) * (1 - Aa ^ 2) / (1 - r * Aa) ^ 2 = 1 - (r - Aa) ^ 2 / (1 - r * Aa) ^ 2 := by
  grind

end CriticalCouplingOfARingResonator
